import Mathlib

/-!
# Sensitivity of the local-field factor to two permittivity readings

NaCl is modelled as polarisable point ions on a rock-salt lattice, with volume v per ion pair. Each pair acquires the dipole ε₀α·E_loc in the local field E_loc = E + L·P/ε₀, where E is the macroscopic field and P the polarisation. The polarisability α and the local-field factor L are assumed independent of volume. The relative optical permittivity is ε₁ at volume v and ε₂ after isotropic compression to volume ss·v.

In the theorems, c1 = ε₁ − 1 and c2 = ε₂ − 1 are the two electric susceptibilities, and ss is the ratio of compressed to original volume. All three are positive, and ss ≠ 1. The model gives 1/c1 = v/α − L and 1/c2 = ss·v/α − L, hence L = (ss/c1 − 1/c2)/(1 − ss). The theorems differentiate this expression, giving the coefficients for first-order propagation of permittivity errors into L.
-/

open Real

namespace SensitivityOfTheLocalFieldFactor

/-- At fixed c2 and ss, the derivative of the inferred local-field factor L = (ss/c1 − 1/c2)/(1 − ss) with respect to the susceptibility c1 of the uncompressed crystal is −ss/(c1²(1 − ss)). -/
theorem local_field_factor_deriv_uncompressed_susceptibility (c1 c2 ss : ℝ) (hc1 : 0 < c1) (hc2 : 0 < c2) (hss : 0 < ss) (hne : 1 - ss ≠ 0)
    (hne1 : c1 ^ 2 * (1 - ss) ≠ 0) :
    deriv (fun c1 ↦ (ss / c1 - 1 / c2) / (1 - ss)) c1 = (-ss) / (c1 ^ 2 * (1 - ss)) := by
  have hder : HasDerivAt (fun c1 ↦ (ss / c1 - 1 / c2) / (1 - ss)) _ c1 :=
    (((hasDerivAt_const _ ss).fun_div (hasDerivAt_id' _) (by positivity)).sub_const (1 / c2)).div_const (1 - ss)
  rw [hder.deriv]
  field_simp
  ring

/-- At fixed c1 and ss, the derivative of the inferred local-field factor L = (ss/c1 − 1/c2)/(1 − ss) with respect to the susceptibility c2 of the compressed crystal is 1/(c2²(1 − ss)). -/
theorem local_field_factor_deriv_compressed_susceptibility (c1 c2 ss : ℝ) (hc1 : 0 < c1) (hc2 : 0 < c2) (hss : 0 < ss) (hne : 1 - ss ≠ 0)
    (hne1 : c2 ^ 2 * (1 - ss) ≠ 0) :
    deriv (fun c2 ↦ (ss / c1 - 1 / c2) / (1 - ss)) c2 = 1 / (c2 ^ 2 * (1 - ss)) := by
  have hder : HasDerivAt (fun c2 ↦ (ss / c1 - 1 / c2) / (1 - ss)) _ c2 :=
    (((hasDerivAt_const _ 1).fun_div (hasDerivAt_id' _) (by positivity)).const_sub (ss / c1)).div_const (1 - ss)
  rw [hder.deriv]
  field_simp
  ring

end SensitivityOfTheLocalFieldFactor
